import Mathlib

/-!
# Dielectric relaxation step of a partially depleted semiconductor layer

A semiconductor layer consists of a depletion layer, which carries displacement current alone, in series with a neutral remainder of uniform, frequency-independent conductivity σ. The back contact has no impedance, and there are no traps. The layer has total thickness d, permittivity ε and capacitance per area C at angular frequency ω.

In the first theorem, w is the depletion width divided by d, x = ωε/σ, and gx = Cd/ε.

In the second, es is the permittivity, Ws the depletion width and ns the thickness of the neutral remainder, so that d = Ws + ns. The variable b is 1/(k_B T), and the conductivity is sg·exp(−Ea·b), with constant prefactor sg and constant activation energy Ea. The logarithm is taken of the step's angular frequency ω₀ = σ·Ws/(es·(Ws + ns)), where es, Ws and ns do not vary with temperature.
-/

open Real

namespace DielectricRelaxationStepOfAPartially

/-- The normalized capacitance (w + x²)/(w² + x²) equals 1 plus a relaxation step of height 1/w − 1 divided by 1 + (x/w)². -/
theorem capacitance_eq_one_add_relaxation_step (w x gx : ℝ) (hw : 0 < w) (hx : 0 < x) (egx : gx = (w + x ^ 2) / (w ^ 2 + x ^ 2)) :
    1 + (1 / w - 1) / (1 + (x / w) ^ 2) = gx := by
  subst egx
  field_simp
  ring

/-- The negative derivative of ln ω₀ with respect to 1/(k_B T) equals the activation energy of the conductivity. -/
theorem step_frequency_activation_energy_eq_conductivity_activation_energy (es sg Ws ns b Ea : ℝ) (hes : 0 < es) (hsg : 0 < sg) (hWs : 0 < Ws) (hns : 0 < ns)
    (hb : 0 < b) (hEa : 0 < Ea) :
    -deriv (fun b ↦ log (sg * exp ((-Ea) * b) * Ws / (es * (Ws + ns)))) b = Ea := by
  have hder : HasDerivAt (fun b ↦ log (sg * exp ((-Ea) * b) * Ws / (es * (Ws + ns)))) _ b :=
    (((((hasDerivAt_id' _).const_mul (-Ea)).exp.const_mul sg).mul_const Ws).div_const (es * (Ws + ns))).log (by positivity)
  rw [hder.deriv]
  field_simp

end DielectricRelaxationStepOfAPartially
